import Mathlib

/-!
# Crossover between self-limiting adsorption and continuous etching

An ideal gas X₂ either binds to equivalent, independent surface sites of a metal M (self-limiting reaction, SL) or converts it to gaseous MXₙ (continuous etching, SE). Reaction quantities are per mole of X₂, with temperature-independent standard enthalpies and entropies. Rg is the gas constant, Ts the temperature, nu = 2/n, xE = p_E/p° and lx = ln(p_P/p°), with etchant, product and standard pressures p_E, p_P, p°. hE, sE are the etchant's standard molar enthalpy and entropy, muE its chemical potential; hs, ss, gs are the molar enthalpy, entropy and free energy of occupied relative to empty sites. hP, hM stand for the chemical potentials of product and metal; lam multiplies the SE reaction. Hd, Sd are the standard reaction enthalpy and entropy differences, SE minus SL. If etching is one reversible mass-action step, its flux is at most a constant times exp(−(Hd − Ts·Sd)/(nu·Rg·Ts))/√Ts.
-/

open Real

namespace CrossoverBetweenSelfLimitingAdsorptionAnd

/-- The free energy of the SL reaction, twice that of an occupied site minus the etchant's chemical potential, equals ΔH − Ts·ΔS + Rg·Ts·ln Q with ΔH = 2·hs − hE, ΔS = 2·ss − sE and Q = 1/xE. -/
theorem self_limiting_free_energy_in_standard_form (Rg Ts xE hE sE hs ss : ℝ) (hRg : 0 < Rg) (hTs : 0 < Ts) (hxE : 0 < xE) :
    2 * (hs - Ts * ss) - (hE - Ts * sE + Rg * Ts * log xE) = 2 * hs - hE - Ts * (2 * ss - sE) + Rg * Ts * log (1 / xE) := by
  simp
  ring

/-- If the SE reaction alone is multiplied by lam > 0, the free energy difference lam·ΔG_SE − ΔG_SL has derivative 1 − lam with respect to the etchant's chemical potential muE. -/
theorem scaled_free_energy_difference_deriv_etchant_potential (nu lam gs hP hM muE : ℝ) (hnu : 0 < nu) (hlam : 0 < lam) :
    deriv (fun muE ↦ lam * (nu * (hP - hM) - muE) - (2 * gs - muE)) muE = 1 - lam := by
  have hder : HasDerivAt (fun muE ↦ lam * (nu * (hP - hM) - muE) - (2 * gs - muE)) _ muE :=
    (((hasDerivAt_id' _).const_sub (nu * (hP - hM))).const_mul lam).fun_sub ((hasDerivAt_id' _).const_sub (2 * gs))
  rw [hder.deriv]
  ring

/-- For positive Hd and Sd and a nonzero denominator, the crossover temperature Tx = Hd/(Sd − nu·Rg·lx), at which SL and SE have equal free energies, has derivative nu·Rg·Tx²/Hd with respect to the logarithmic product pressure lx. -/
theorem crossover_temperature_deriv_log_product_pressure (Rg nu Hd Sd lx : ℝ) (hRg : 0 < Rg) (hnu : 0 < nu) (hHd : 0 < Hd) (hSd : 0 < Sd)
    (hne : Sd - nu * Rg * lx ≠ 0) :
    deriv (fun lx ↦ Hd / (Sd - nu * Rg * lx)) lx = nu * Rg * (Hd / (Sd - nu * Rg * lx)) ^ 2 / Hd := by
  have hder : HasDerivAt (fun lx ↦ Hd / (Sd - nu * Rg * lx)) _ lx :=
    (hasDerivAt_const _ Hd).fun_div (((hasDerivAt_id' _).const_mul (nu * Rg)).const_sub Sd) hne
  rw [hder.deriv]
  field_simp
  ring

/-- For positive Hd and Sd, the logarithm of the etch flux bound, which up to an additive constant is −(ln Ts)/2 − (Hd − Ts·Sd)/(nu·Rg·Ts), has derivative Hd/(nu·Rg·Ts²) − 1/(2·Ts) with respect to the temperature Ts. -/
theorem log_etch_flux_bound_deriv_temperature (Rg Ts nu Hd Sd : ℝ) (hRg : 0 < Rg) (hTs : 0 < Ts) (hnu : 0 < nu) (hHd : 0 < Hd)
    (hSd : 0 < Sd) :
    deriv (fun Ts ↦ (-log Ts) / 2 - (Hd - Ts * Sd) / (nu * Rg * Ts)) Ts = Hd / (nu * Rg * Ts ^ 2) - 1 / (2 * Ts) := by
  have hder : HasDerivAt (fun Ts ↦ (-log Ts) / 2 - (Hd - Ts * Sd) / (nu * Rg * Ts)) _ Ts :=
    (((hasDerivAt_id' _).log (by positivity)).fun_neg.div_const 2).fun_sub ((((hasDerivAt_id' _).mul_const Sd).const_sub Hd).fun_div ((hasDerivAt_id' _).const_mul (nu * Rg)) (by positivity))
  rw [hder.deriv]
  field_simp
  ring

end CrossoverBetweenSelfLimitingAdsorptionAnd
